import Mathlib

/-!
# Nitrogen demand and equilibrium expression in silica carbonitridation

Silicon nitride is made from silica and carbon in a steadily running furnace fed with pure N₂, by the reaction 3 SiO₂ + 6 C + 2 N₂ → Si₃N₄ + 6 CO. The outlet gas is an ideal mixture of N₂ and CO, and y is the mole fraction of CO in it, so 1 − y is that of N₂. Each mole of Si₃N₄ uses up 2 mol of N₂ and releases 6 mol of CO, which leaves with 6(1 − y)/y mol of unused N₂. At equilibrium of the reaction, y³/(1 − y) equals √K₁ · (p₀/P)², where K₁ is the equilibrium constant, P the total pressure and p₀ the standard pressure.
-/

open Real

namespace NitrogenDemandAndEquilibriumExpressionIn

/-- The moles of N₂ fed per mole of Si₃N₄, written as the 2 mol used up plus the unused N₂ in the outlet gas, equal 6/y − 4. -/
theorem nitrogen_demand_eq_six_div_co_fraction_sub_four (y : ℝ) (hy : 0 < y) :
    2 + 6 * (1 - y) / y = 6 / y - 4 := by
  field_simp
  ring

/-- The derivative of the equilibrium expression y³/(1 − y) with respect to the CO mole fraction y is y²(3 − 2y)/(1 − y)², for positive y other than 1. -/
theorem deriv_equilibrium_expression_wrt_co_fraction (y : ℝ) (hy : 0 < y) (hne : 1 - y ≠ 0) (hne1 : (1 - y) ^ 2 ≠ 0) :
    deriv (fun y ↦ y ^ 3 / (1 - y)) y = y ^ 2 * (3 - 2 * y) / (1 - y) ^ 2 := by
  have hder : HasDerivAt (fun y ↦ y ^ 3 / (1 - y)) _ y :=
    ((hasDerivAt_id' _).fun_pow 3).fun_div ((hasDerivAt_id' _).const_sub 1) hne
  rw [hder.deriv]
  ring

end NitrogenDemandAndEquilibriumExpressionIn
